import Mathlib

/-!
# Envelope function and pace of a tunnelling front in a bilayer dielectric

Electrons tunnel from silicon (x < 0) into traps in an interlayer of thickness L and a semi-infinite film beyond it; x is the depth. The bands are flat, with one electron energy. The wave amplitude has decay constants ka in the interlayer and kb in the film; the effective masses are ma and mb. The amplitude reflected at x = L is rs = (ka/ma − kb/mb)/(ka/ma + kb/mb). Up to a common factor, the envelope ψ is exp(−ka·x)·[1 + rs·exp(−2·ka·(L − x))] in the interlayer and psiB = (1 + rs)·exp(−ka·L)·exp(−kb·(x − L)) in the film. A trap's capture time is taken proportional to 1/|ψ|². The tunnelling front is the depth where the capture time equals the elapsed time t. Its pace, the advance per unit of ln t, is then −ψ/(2·dψ/dx), called paceB in the film.
-/

open Real

namespace EnvelopeFunctionAndPaceOfA

/-- The interlayer and film expressions for the envelope function take the same value at the interface x = L. -/
theorem envelope_continuous_at_interface (L ka kb ma mb : ℝ) (hL : 0 < L) (hka : 0 < ka) (hkb : 0 < kb) (hma : 0 < ma)
    (hmb : 0 < mb) :
    exp ((-ka) * L) * (1 + (ka / ma - kb / mb) / (ka / ma + kb / mb) * exp ((-2) * ka * (L - L))) = (1 + (ka / ma - kb / mb) / (ka / ma + kb / mb)) * exp ((-ka) * L) * exp ((-kb) * (L - L)) := by
  simp
  ring

/-- For the film envelope, wherever dψ/dx is nonzero, the pace −ψ/(2·dψ/dx) equals 1/(2·kb), independent of the reflected amplitude rs. -/
theorem pace_in_film_eq_half_decay_length (x L ka kb ma mb rs psiB paceB : ℝ) (hx : 0 < x) (hL : 0 < L) (hka : 0 < ka)
    (hkb : 0 < kb) (hma : 0 < ma) (hmb : 0 < mb)
    (hne : 2 * deriv (fun x ↦ (1 + (ka / ma - kb / mb) / (ka / ma + kb / mb)) * exp ((-ka) * L) * exp ((-kb) * (x - L))) x ≠ 0)
    (ers : rs = (ka / ma - kb / mb) / (ka / ma + kb / mb))
    (epsiB : psiB = (1 + rs) * exp ((-ka) * L) * exp ((-kb) * (x - L)))
    (epaceB : paceB = (-psiB) / (2 * deriv (fun x ↦ (1 + (ka / ma - kb / mb) / (ka / ma + kb / mb)) * exp ((-ka) * L) * exp ((-kb) * (x - L))) x)) :
    paceB = 1 / (2 * kb) := by
  subst epaceB epsiB ers
  have hder : HasDerivAt (fun x ↦ (1 + (ka / ma - kb / mb) / (ka / ma + kb / mb)) * exp ((-ka) * L) * exp ((-kb) * (x - L))) _ x :=
    (((hasDerivAt_id' _).sub_const L).const_mul (-kb)).exp.const_mul ((1 + (ka / ma - kb / mb) / (ka / ma + kb / mb)) * exp ((-ka) * L))
  rw [hder.deriv]
  field_simp

end EnvelopeFunctionAndPaceOfA
